import Mathlib

/-!
# Second-order Green's function for a two-site model of H₂

H₂ is modelled by two sites with one orbital each, two electrons, hopping −t and on-site repulsion U, in a spin-unpolarized, site-symmetric state at zero temperature. Frequencies are measured from the chemical potential U/2. For imaginary time τ > 0, x = −G₊(τ) and y = −G₋(τ), where G₊ and G₋ are the bonding and antibonding Green's functions. With particle-hole symmetry, the second-order self-energy is −U²(y + x)³/8 on site and −U²(y − x)³/8 between sites; their sum and difference are the bonding and antibonding self-energies Σ₊ and Σ₋. The variable z is the frequency in units of t, taken real here. The Hartree–Fock bonding level lies at z = −1, and Σ₊ built from Hartree–Fock propagators has its pole at z = 3. Through order U⁴, the self-consistent correlation energy is taken as E_c = −U²/(16t) + U⁴/(256t³), and the bonding orbital's depletion per spin as d = U²/(64t²) − 3U⁴/(4⁵t⁴).
-/

open Real

namespace SecondOrderGreenSFunctionFor

/-- The sum of the on-site and intersite self-energies, each divided by −U², is (y³ + 3x²y)/4. This is the bonding self-energy Σ₊(τ) divided by −U². -/
theorem bonding_self_energy_from_site_sum (x y : ℝ) (hx : 0 < x) (hy : 0 < y) :
    ((y + x) ^ 3 + (y - x) ^ 3) / 8 = (y ^ 3 + 3 * x ^ 2 * y) / 4 := by
  ring

/-- The on-site minus the intersite self-energy, each divided by −U², is (x³ + 3xy²)/4. This is the antibonding self-energy Σ₋(τ) divided by −U². -/
theorem antibonding_self_energy_from_site_difference (x y : ℝ) (hx : 0 < x) (hy : 0 < y) :
    ((y + x) ^ 3 - (y - x) ^ 3) / 8 = (x ^ 3 + 3 * x * y ^ 2) / 4 := by
  ring

/-- Away from its poles, the leading correction to the bonding Green's function, (1/4)/((z + 1)²(z − 3)) in units of U²/t³, splits into partial fractions. The coefficients are −1/16 for the double pole at z = −1, −1/64 for the simple pole there, and 1/64 for the simple pole at z = 3. -/
theorem bonding_propagator_correction_partial_fractions (z : ℝ) (hne : (z + 1) ^ 2 * (z - 3) ≠ 0) (hne1 : (z + 1) ^ 2 ≠ 0) (hne2 : z + 1 ≠ 0)
    (hne3 : z - 3 ≠ 0) :
    1 / 4 / ((z + 1) ^ 2 * (z - 3)) = (-1) / 16 / (z + 1) ^ 2 - 1 / 64 / (z + 1) + 1 / 64 / (z - 3) := by
  field_simp
  ring

/-- For positive U and t, the expressions through order U⁴ for the correlation energy and the bonding depletion satisfy ∂E_c/∂t = 4d, with the derivative taken at fixed U. -/
theorem correlation_energy_hopping_derivative_eq_four_mul_depletion (U t : ℝ) (hU : 0 < U) (ht : 0 < t) :
    deriv (fun t ↦ (-U ^ 2) / (16 * t) + U ^ 4 / (256 * t ^ 3)) t = 4 * (U ^ 2 / (64 * t ^ 2) - 3 * U ^ 4 / (4 ^ 5 * t ^ 4)) := by
  have hder : HasDerivAt (fun t ↦ (-U ^ 2) / (16 * t) + U ^ 4 / (256 * t ^ 3)) _ t :=
    ((hasDerivAt_const _ (-U ^ 2)).fun_div ((hasDerivAt_id' _).const_mul 16) (by positivity)).fun_add ((hasDerivAt_const _ (U ^ 4)).fun_div (((hasDerivAt_id' _).fun_pow 3).const_mul 256) (by positivity))
  rw [hder.deriv]
  field_simp
  ring

end SecondOrderGreenSFunctionFor
